# For e ≥ 0, the slave-rotor energy (U/2)⟨L²⟩ − Ne⟨cos θ⟩² can be negative exactly when U < 4Ne

I keep the slave rotor on the integer charges $l=-M,\dots,M$, measured from half filling, with normalised amplitudes $\psi_l$, and I let the phase operator act only between neighbouring charges inside this window. The phase coherence is then $c=\langle\cos\theta\rangle=\mathrm{Re}\sum_{l=-M}^{M-1}\overline{\psi_{l+1}}\,\psi_l$ and the charge fluctuation is $S=\langle L^2\rangle=\sum_{l=-M}^{M} l^2|\psi_l|^2$. For $N$ degenerate flavours the mean-field energy is $E=\frac U2 S-Ne\,c^2$, with $U$ the repulsion and $e\ge0$ the magnitude of the fermions' kinetic energy per flavour and site at full coherence.

Mixing a little of $l=\pm1$ into $l=0$ gives me a critical repulsion $U_c=4Ne$. But a broad packet over many charges has much larger coherence. Could it still reach negative energy above $4Ne$, so that $U_c$ depends on my cutoff $M$?

## Coherence is paid for in charge fluctuation

The cutoff does not matter once $M\ge1$. Every normalised state in the window satisfies $c^2\le 2S$, so a broad packet pays for its coherence at least at the rate that the small admixture does.

To derive the bound, take any real $t$ and two amplitudes $a,b$. Expanding $|ta-2b|^2\ge0$ gives

$$2t\,\mathrm{Re}(\bar b a)\le \tfrac{t^2}{2}|a|^2+2|b|^2 .$$

Apply this to each bond $(l,l+1)$, with $a$ the amplitude nearer to charge 0 and $b$ the one farther out. The real part is the same for either order of the two amplitudes. On bonds that do not touch charge 0, relax $t^2/2$ to $t^2$.

Now collect the weights at each charge:

- Charge 0 is the inner end of two bonds and receives at most $t^2/2+t^2/2=t^2$.
- A charge $l\neq0$ is the outer end of one bond and the inner end of at most one other. It receives at most $t^2+2\le t^2+2l^2$.

Summing over the bonds and using $\sum_l|\psi_l|^2=1$, we get $2tc\le t^2+2S$. The choice $t=c$ gives $c^2\le2S$. Since $Ne\ge0$,

$$E\ge \tfrac U2S-2NeS=\tfrac12(U-4Ne)\,S,$$

which is nonnegative for $U\ge4Ne$.

Conversely, let $g=4Ne-U>0$. Put probability $1-x$ on charge 0 and $x/2$ on each of $\pm1$, with nonnegative real amplitudes. Then $S=x$, and

$$c=2\sqrt{(1-x)\,x/2},\qquad c^2=2x(1-x),\qquad E=-\tfrac x2\,(g-4Ne\,x).$$

Choose $x=g/(g+4Ne)$, which lies in $(0,1]$. Then $g-4Ne\,x=gx$, so $E=-gx^2/2<0$.

The state with all its weight on charge 0 has $E=0$, so a negative energy means that some other state beats the localised one. For positive even $N$, half filling is a whole number of fermions per site. In this single-site mean-field model with $e>0$ held fixed, the threshold then estimates the zero-temperature Mott transition of the half-filled Hubbard model with $N$ flavours (spin included) when magnetic order is left out, and it grows linearly with $N$.

## One threshold for every M ≥ 1

The central theorem, `negative_energy_iff`, says: for $M\ge1$, any real $U$, any natural number $N$ and any real $e\ge0$, there is a state with `weight M ψ = 1` and `energy U N e M ψ < 0` if and only if `U < 4 * N * e`. The threshold does not contain $M$.

A state is a function `ψ : ℤ → ℂ`, but only its values in the window enter. The sums over `Icc (-(M : ℤ)) M` run over charges; the sum over `Ico (-(M : ℤ)) M` runs over bonds, labelled by their lower end. Thus `weight` is the total probability, `fluctuation` is $S$ and `coherence` is $c$. The condition $M\ge1$ provides at least one charge on each side of 0; at $M=0$ the energy of a normalised state is always zero.

The number $e$ is an input. It stands for the magnitude of the kinetic energy per flavour and site that the auxiliary fermions would have with a fully coherent rotor. The theorem neither computes it from a band nor solves for it self-consistently. The constraint tying rotor charge to fermion number is not imposed either, although the trial state does have mean charge zero.

Two further theorems sharpen the picture. `coherence_bound_sharp` says that for $M\ge1$ no constant smaller than 2 works in $c^2\le2S$. `localized_of_energy_nonpos` says that for $e\ge0$ and $U>4Ne$, a normalised state with $E\le0$ has zero amplitude on every nonzero charge of the window.

In Lean 4 with Mathlib:

```lean
import Mathlib

open Finset
open scoped ComplexConjugate

namespace SlaveRotor

noncomputable section

/-- Total probability of a rotor state on the charges `-M, ..., M`. -/
def weight (M : ℕ) (ψ : ℤ → ℂ) : ℝ := ∑ l ∈ Icc (-(M : ℤ)) M, ‖ψ l‖ ^ 2

/-- Charge fluctuation `⟨L²⟩` of a rotor state on the charges `-M, ..., M`. -/
def fluctuation (M : ℕ) (ψ : ℤ → ℂ) : ℝ :=
  ∑ l ∈ Icc (-(M : ℤ)) M, (l : ℝ) ^ 2 * ‖ψ l‖ ^ 2

/-- Phase coherence `⟨cos θ⟩` of a rotor state on the charges `-M, ..., M`: the real part of the
overlap of the state, cut to these charges, with its copy shifted by one charge. -/
def coherence (M : ℕ) (ψ : ℤ → ℂ) : ℝ :=
  (∑ l ∈ Ico (-(M : ℤ)) M, conj (ψ (l + 1)) * ψ l).re

/-- Mean-field rotor energy with repulsion `U`, degeneracy `N` and kinetic scale `e`. -/
def energy (U : ℝ) (N : ℕ) (e : ℝ) (M : ℕ) (ψ : ℤ → ℂ) : ℝ :=
  U / 2 * fluctuation M ψ - N * e * coherence M ψ ^ 2

/-- Weight given to charge `l` when the bond from `l` to `l + 1` is estimated. -/
def share (t : ℝ) (l : ℤ) : ℝ := if 0 < l then t ^ 2 else if l = 0 then t ^ 2 / 2 else 2

/-- Trial state with probability `1 - x` on charge `0` and `x / 2` on each of the charges
`1` and `-1`, for `0 ≤ x ≤ 1`. -/
def trial (x : ℝ) (l : ℤ) : ℂ :=
  if l = 0 then ((√(1 - x) : ℝ) : ℂ) else if l = 1 ∨ l = -1 then ((√(x / 2) : ℝ) : ℂ) else 0

/-- For every real `t`, `2 t` times the coherence carried by one bond is at most the sum of the
probabilities of the two charges that it joins, weighted by `share`. -/
theorem bond_bound (t : ℝ) (l : ℤ) (z w : ℂ) :
    2 * t * (conj w * z).re ≤ share t l * ‖z‖ ^ 2 + share t (-(l + 1)) * ‖w‖ ^ 2 := by
  -- completing the square
  have young : ∀ a b : ℂ, 2 * t * (conj b * a).re ≤ t ^ 2 / 2 * ‖a‖ ^ 2 + 2 * ‖b‖ ^ 2 := by
    intro a b
    rw [Complex.sq_norm, Complex.sq_norm, Complex.normSq_apply, Complex.normSq_apply,
      Complex.mul_re, Complex.conj_re, Complex.conj_im]
    nlinarith [sq_nonneg (t * a.re - 2 * b.re), sq_nonneg (t * a.im - 2 * b.im)]
  have sym : (conj z * w).re = (conj w * z).re := by
    simp only [Complex.mul_re, Complex.conj_re, Complex.conj_im]
    ring
  have h1 := young z w
  have h2 := young w z
  rw [sym] at h2
  have hz := mul_nonneg (sq_nonneg t) (sq_nonneg ‖z‖)
  have hw := mul_nonneg (sq_nonneg t) (sq_nonneg ‖w‖)
  have hl : 0 < l ∨ l = 0 ∨ l = -1 ∨ l < -1 := by omega
  rcases hl with h | rfl | rfl | h
  · have e1 : share t l = t ^ 2 := by unfold share; rw [if_pos h]
    have e2 : share t (-(l + 1)) = 2 := by
      unfold share; rw [if_neg (by omega), if_neg (by omega)]
    rw [e1, e2]; linarith
  · have e1 : share t 0 = t ^ 2 / 2 := by norm_num [share]
    have e2 : share t (-(0 + 1)) = 2 := by norm_num [share]
    rw [e1, e2]; linarith
  · have e1 : share t (-1) = 2 := by norm_num [share]
    have e2 : share t (-(-1 + 1)) = t ^ 2 / 2 := by norm_num [share]
    rw [e1, e2]; linarith
  · have e1 : share t l = 2 := by
      unfold share; rw [if_neg (by omega), if_neg (by omega)]
    have e2 : share t (-(l + 1)) = t ^ 2 := by unfold share; rw [if_pos (by omega)]
    rw [e1, e2]; linarith

/-- The weights collected by charge `l` from its two bonds are at most `t² + 2 l²`. -/
theorem share_add_le (t : ℝ) (l : ℤ) :
    share t l + share t (-l) ≤ t ^ 2 + 2 * (l : ℝ) ^ 2 := by
  rcases lt_trichotomy l 0 with h | rfl | h
  · have h1 : (1 : ℝ) ≤ (l : ℝ) ^ 2 := by
      have : (1 : ℤ) ≤ l ^ 2 := by nlinarith
      exact_mod_cast this
    unfold share
    rw [if_neg (by omega), if_neg (by omega), if_pos (by omega)]
    linarith
  · norm_num [share]
  · have h1 : (1 : ℝ) ≤ (l : ℝ) ^ 2 := by
      have : (1 : ℤ) ≤ l ^ 2 := by nlinarith
      exact_mod_cast this
    unfold share
    rw [if_pos h, if_neg (by omega), if_neg (by omega)]
    linarith

/-- For every real `t`, `2 t` times the coherence is at most `t²` times the total probability plus
twice the charge fluctuation. -/
theorem field_bound (t : ℝ) (M : ℕ) (ψ : ℤ → ℂ) :
    2 * t * coherence M ψ ≤ t ^ 2 * weight M ψ + 2 * fluctuation M ψ := by
  have hs : ∀ l, 0 ≤ share t l := by
    intro l; unfold share; split_ifs <;> positivity
  have left : ∑ l ∈ Ico (-(M : ℤ)) M, share t l * ‖ψ l‖ ^ 2 ≤
      ∑ l ∈ Icc (-(M : ℤ)) M, share t l * ‖ψ l‖ ^ 2 :=
    sum_le_sum_of_subset_of_nonneg Ico_subset_Icc_self
      (fun l _ _ => mul_nonneg (hs l) (sq_nonneg _))
  -- the upper ends of the bonds are again charges in the window
  have right : ∑ l ∈ Ico (-(M : ℤ)) M, share t (-(l + 1)) * ‖ψ (l + 1)‖ ^ 2 ≤
      ∑ l ∈ Icc (-(M : ℤ)) M, share t (-l) * ‖ψ l‖ ^ 2 := by
    calc _ = ∑ l ∈ (Ico (-(M : ℤ)) M).image (fun k => k + 1), share t (-l) * ‖ψ l‖ ^ 2 := by
          rw [sum_image]
          intro a _ b _ h
          simpa using h
      _ ≤ _ := by
          apply sum_le_sum_of_subset_of_nonneg
          · intro l hl
            simp only [mem_image, mem_Ico] at hl
            obtain ⟨k, hk, rfl⟩ := hl
            rw [mem_Icc]
            omega
          · exact fun l _ _ => mul_nonneg (hs _) (sq_nonneg _)
  calc 2 * t * coherence M ψ
      = ∑ l ∈ Ico (-(M : ℤ)) M, 2 * t * (conj (ψ (l + 1)) * ψ l).re := by
        rw [coherence, Complex.re_sum, mul_sum]
    _ ≤ ∑ l ∈ Ico (-(M : ℤ)) M,
          (share t l * ‖ψ l‖ ^ 2 + share t (-(l + 1)) * ‖ψ (l + 1)‖ ^ 2) :=
        sum_le_sum fun l _ => bond_bound t l _ _
    _ ≤ ∑ l ∈ Icc (-(M : ℤ)) M, (share t l * ‖ψ l‖ ^ 2 + share t (-l) * ‖ψ l‖ ^ 2) := by
        rw [sum_add_distrib, sum_add_distrib]
        exact add_le_add left right
    _ ≤ ∑ l ∈ Icc (-(M : ℤ)) M, (t ^ 2 * ‖ψ l‖ ^ 2 + 2 * ((l : ℝ) ^ 2 * ‖ψ l‖ ^ 2)) :=
        sum_le_sum fun l _ => by
          nlinarith [mul_le_mul_of_nonneg_right (share_add_le t l) (sq_nonneg ‖ψ l‖)]
    _ = _ := by rw [sum_add_distrib, ← mul_sum, ← mul_sum, weight, fluctuation]

/-- In a normalised rotor state the squared phase coherence is at most twice the charge
fluctuation. -/
theorem coherence_sq_le {M : ℕ} {ψ : ℤ → ℂ} (hψ : weight M ψ = 1) :
    coherence M ψ ^ 2 ≤ 2 * fluctuation M ψ := by
  have h := field_bound (coherence M ψ) M ψ
  rw [hψ] at h
  linarith [sq (coherence M ψ)]

/-- For `0 ≤ x ≤ 1` and `M ≥ 1` the trial state is normalised, has charge fluctuation `x`
and squared coherence `2 x (1 - x)`. -/
theorem trial_values {M : ℕ} (hM : 1 ≤ M) {x : ℝ} (h0 : 0 ≤ x) (h1 : x ≤ 1) :
    weight M (trial x) = 1 ∧ fluctuation M (trial x) = x ∧
      coherence M (trial x) ^ 2 = 2 * x * (1 - x) := by
  have t0 : trial x 0 = ((√(1 - x) : ℝ) : ℂ) := by simp [trial]
  have t1 : trial x 1 = ((√(x / 2) : ℝ) : ℂ) := by simp [trial]
  have t2 : trial x (-1) = ((√(x / 2) : ℝ) : ℂ) := by simp [trial]
  have tz : ∀ l : ℤ, l < -1 ∨ 1 < l → trial x l = 0 := by
    intro l hl
    unfold trial
    rw [if_neg (by omega), if_neg (by omega)]
  have q0 : √(1 - x) ^ 2 = 1 - x := Real.sq_sqrt (by linarith)
  have q1 : √(x / 2) ^ 2 = x / 2 := Real.sq_sqrt (by linarith)
  have n0 : ‖trial x 0‖ ^ 2 = 1 - x := by
    rw [t0, Complex.norm_real, Real.norm_eq_abs, sq_abs, q0]
  have n1 : ‖trial x 1‖ ^ 2 = x / 2 := by
    rw [t1, Complex.norm_real, Real.norm_eq_abs, sq_abs, q1]
  have n2 : ‖trial x (-1)‖ ^ 2 = x / 2 := by rw [t2, ← t1, n1]
  -- only the charges -1, 0, 1 contribute
  have sites : ∀ f : ℤ → ℝ, (∀ l, l < -1 ∨ 1 < l → f l = 0) →
      ∑ l ∈ Icc (-(M : ℤ)) M, f l = f (-1) + (f 0 + f 1) := by
    intro f hf
    have hsub : ({-1, 0, 1} : Finset ℤ) ⊆ Icc (-(M : ℤ)) M := by
      intro l hl
      simp only [mem_insert, mem_singleton] at hl
      rw [mem_Icc]
      omega
    rw [← sum_subset hsub (by
      intro l _ hl
      simp only [mem_insert, mem_singleton] at hl
      exact hf l (by omega))]
    simp
  have bonds : ∑ l ∈ Ico (-(M : ℤ)) M, conj (trial x (l + 1)) * trial x l =
      conj (trial x 0) * trial x (-1) + conj (trial x 1) * trial x 0 := by
    have hsub : ({-1, 0} : Finset ℤ) ⊆ Ico (-(M : ℤ)) M := by
      intro l hl
      simp only [mem_insert, mem_singleton] at hl
      rw [mem_Ico]
      omega
    rw [← sum_subset hsub (by
      intro l _ hl
      simp only [mem_insert, mem_singleton] at hl
      have hl' : l < -1 ∨ 1 < l + 1 := by omega
      rcases hl' with h | h
      · rw [tz l (Or.inl h), mul_zero]
      · rw [tz (l + 1) (Or.inr h), map_zero, zero_mul])]
    simp
  refine ⟨?_, ?_, ?_⟩
  · rw [weight, sites _ (fun l hl => by simp [tz l hl]), n0, n1, n2]
    ring
  · rw [fluctuation, sites _ (fun l hl => by simp [tz l hl]), n0, n1, n2]
    push_cast
    ring
  · have hc : coherence M (trial x) = 2 * (√(1 - x) * √(x / 2)) := by
      rw [coherence, bonds, t0, t1, t2]
      simp only [Complex.conj_ofReal, Complex.add_re, Complex.mul_re, Complex.ofReal_re,
        Complex.ofReal_im]
      ring
    rw [hc, mul_pow, mul_pow, q0, q1]
    ring

/-- The factor two in the coherence bound is optimal: for `M ≥ 1`, any smaller factor is
violated by some normalised state. -/
theorem coherence_bound_sharp {M : ℕ} (hM : 1 ≤ M) {K : ℝ} (hK : K < 2) :
    ∃ ψ, weight M ψ = 1 ∧ K * fluctuation M ψ < coherence M ψ ^ 2 := by
  have hg : 0 < 2 - K := by linarith
  have hd : 0 < 2 - K + 2 := by linarith
  obtain ⟨x, hx⟩ : ∃ x, x = (2 - K) / (2 - K + 2) := ⟨_, rfl⟩
  have hx0 : 0 < x := by rw [hx]; exact div_pos hg hd
  have hx1 : x ≤ 1 := by rw [hx, div_le_one hd]; linarith
  have hxe : x * (2 - K + 2) = 2 - K := by rw [hx]; exact div_mul_cancel₀ _ hd.ne'
  obtain ⟨hw, hf, hc⟩ := trial_values hM hx0.le hx1
  refine ⟨trial x, hw, ?_⟩
  rw [hf, hc]
  have key : 2 * x * (1 - x) - K * x = (2 - K) * x ^ 2 := by
    linear_combination (-x) * hxe
  have hp : 0 < (2 - K) * x ^ 2 := by positivity
  linarith

/-- For `M ≥ 1` and `e ≥ 0`, some normalised rotor state has negative mean-field energy if and
only if `U < 4 N e`: the critical repulsion is linear in the degeneracy `N`. -/
theorem negative_energy_iff {M : ℕ} (hM : 1 ≤ M) (U : ℝ) (N : ℕ) {e : ℝ} (he : 0 ≤ e) :
    (∃ ψ, weight M ψ = 1 ∧ energy U N e M ψ < 0) ↔ U < 4 * N * e := by
  have hNe : 0 ≤ (N : ℝ) * e := by positivity
  constructor
  · rintro ⟨ψ, hψ, hE⟩
    by_contra h
    have hS : 0 ≤ fluctuation M ψ := sum_nonneg fun l _ => by positivity
    have a := mul_le_mul_of_nonneg_left (coherence_sq_le hψ) hNe
    have b := mul_le_mul_of_nonneg_right (not_lt.mp h) hS
    unfold energy at hE
    linarith
  · intro h
    -- a suitable admixture of the charges 1 and -1 makes the energy negative
    have hg : 0 < 4 * N * e - U := by linarith
    have hd : 0 < 4 * N * e - U + 4 * (N * e) := by linarith
    obtain ⟨x, hx⟩ : ∃ x, x = (4 * N * e - U) / (4 * N * e - U + 4 * (N * e)) := ⟨_, rfl⟩
    have hx0 : 0 < x := by rw [hx]; exact div_pos hg hd
    have hx1 : x ≤ 1 := by rw [hx, div_le_one hd]; linarith
    have hxe : x * (4 * N * e - U + 4 * (N * e)) = 4 * N * e - U := by
      rw [hx]; exact div_mul_cancel₀ _ hd.ne'
    obtain ⟨hw, hf, hc⟩ := trial_values hM hx0.le hx1
    refine ⟨trial x, hw, ?_⟩
    have key : energy U N e M (trial x) = -((4 * N * e - U) * x ^ 2) / 2 := by
      rw [energy, hf, hc]
      linear_combination (x / 2) * hxe
    have hp : 0 < (4 * N * e - U) * x ^ 2 := by positivity
    rw [key]
    linarith

/-- For `e ≥ 0` and `U > 4 N e`, a normalised state whose energy is not positive has no
amplitude on any nonzero charge of the window. -/
theorem localized_of_energy_nonpos {M N : ℕ} {U e : ℝ} {ψ : ℤ → ℂ} (he : 0 ≤ e)
    (hU : 4 * N * e < U) (hψ : weight M ψ = 1) (hE : energy U N e M ψ ≤ 0) :
    ∀ l ∈ Icc (-(M : ℤ)) M, l ≠ 0 → ψ l = 0 := by
  have hNe : 0 ≤ (N : ℝ) * e := by positivity
  have hS : 0 ≤ fluctuation M ψ := sum_nonneg fun l _ => by positivity
  have a := mul_le_mul_of_nonneg_left (coherence_sq_le hψ) hNe
  have hS0 : fluctuation M ψ = 0 := by
    by_contra hne
    have b := mul_lt_mul_of_pos_right hU (lt_of_le_of_ne hS (Ne.symm hne))
    unfold energy at hE
    linarith
  intro l hl hl0
  -- a vanishing sum of nonnegative terms vanishes term by term
  have hterm := (sum_eq_zero_iff_of_nonneg (fun k _ => by positivity)).mp hS0 l hl
  have hlr : (l : ℝ) ^ 2 ≠ 0 := pow_ne_zero 2 (Int.cast_ne_zero.mpr hl0)
  exact norm_eq_zero.mp (pow_eq_zero_iff two_ne_zero |>.mp
    ((mul_eq_zero.mp hterm).resolve_left hlr))

end

end SlaveRotor
```

```lean
#print axioms SlaveRotor.coherence_bound_sharp
-- 'SlaveRotor.coherence_bound_sharp' depends on axioms: [propext, Classical.choice, Quot.sound]
#print axioms SlaveRotor.negative_energy_iff
-- 'SlaveRotor.negative_energy_iff' depends on axioms: [propext, Classical.choice, Quot.sound]
#print axioms SlaveRotor.localized_of_energy_nonpos
-- 'SlaveRotor.localized_of_energy_nonpos' depends on axioms: [propext, Classical.choice, Quot.sound]
```

## From bond weights to the threshold

The function `share` records the weights of the derivation: $t^2$ for a positive charge, $t^2/2$ for charge 0 and $2$ for a negative one. A bond uses `share t l` at its lower end and `share t (-(l + 1))` at its upper end, so the reflection of the charge axis is built in.

`bond_bound` proves the estimate for one bond. Its inner statement `young` is the expansion of $|ta-2b|^2\ge0$, given to `nlinarith` as the squares of the real and imaginary parts. Four cases follow: $l>0$, $l=0$, $l=-1$ and $l<-1$. `share_add_le` then bounds the total weight at one charge by $t^2+2l^2$.

`field_bound` carries out the summation. The upper ends $l+1$ of the bonds are reindexed as charges by `sum_image`, and both sums are enlarged to the whole window, which is allowed because every term is nonnegative. The result is $2tc\le t^2\sum_l|\psi_l|^2+2S$, and `coherence_sq_le` sets $t=c$ for a normalised state.

`trial_values` computes the three quantities of the trial state by reducing the charge sums to $-1,0,1$ and the bond sum to the two terms that can be nonzero. In `negative_energy_iff`, the forward direction assumes $U\ge4Ne$ and contradicts $E<0$ with the coherence bound. The reverse direction uses the $x$ chosen above, and `linear_combination` verifies $E=-gx^2/2$.

`coherence_bound_sharp` uses the same trial state with $x=(2-K)/(4-K)$, for which $c^2-KS=(2-K)x^2>0$ whenever $K<2$. In `localized_of_energy_nonpos`, the strict inequality $U>4Ne$ forces $S=0$. Since $S$ is a sum of nonnegative terms $l^2|\psi_l|^2$, each term vanishes, and so does $\psi_l$ for every $l\ne0$ in the window.
